import Mathlib

/-!
# Local exponent of electron spreading from ballistic flight to diffusion

At time t = 0 a thin plane in an unbounded medium emits electrons isotropically. All have the same constant speed v. Collisions occur at the constant rate 1/τ, and each one keeps the speed and draws a new, isotropic direction. The variance of the electron position along z, the normal of the plane, is then ⟨z²⟩ = (2/3) v²τ² (x − 1 + e⁻ˣ), where x = t/τ is the time in units of the mean time between collisions. The symbol pexp is the local exponent d ln⟨z²⟩ / d ln t of this spreading. It enters the theorems as pexp = x(1 − e⁻ˣ)/(x − 1 + e⁻ˣ).
-/

open Real

namespace LocalExponentOfElectronSpreadingFrom

/-- The logarithmic derivative of the variance's time factor, x · d ln(x − 1 + e⁻ˣ)/dx, equals the local exponent x(1 − e⁻ˣ)/(x − 1 + e⁻ˣ). -/
theorem local_exponent_eq_log_derivative_of_variance (x pexp : ℝ) (hx : 0 < x) (hne : x - 1 + exp (-x) ≠ 0)
    (epexp : pexp = x * (1 - exp (-x)) / (x - 1 + exp (-x))) :
    x * deriv (fun x ↦ log (x - 1 + exp (-x))) x = pexp := by
  subst epexp
  have hder : HasDerivAt (fun x ↦ log (x - 1 + exp (-x))) _ x :=
    (((hasDerivAt_id' _).sub_const 1).fun_add (hasDerivAt_id' _).fun_neg.exp).log hne
  rw [hder.deriv]
  ring

/-- The reciprocal of the local exponent is the difference 1/(1 − e⁻ˣ) − 1/x. -/
theorem inverse_local_exponent_eq_difference (x pexp : ℝ) (hx : 0 < x) (hne : x - 1 + exp (-x) ≠ 0) (hne1 : pexp ≠ 0)
    (hne2 : 1 - exp (-x) ≠ 0) (epexp : pexp = x * (1 - exp (-x)) / (x - 1 + exp (-x))) :
    1 / pexp = 1 / (1 - exp (-x)) - 1 / x := by
  subst epexp
  field_simp
  ring

end LocalExponentOfElectronSpreadingFrom
